import Mathlib

/-!
# Enhancement of a single-acceptor metal in phosphorus-doped silicon

A substitutional metal in silicon is either neutral or a singly charged acceptor. An intrinsic region and a phosphorus-doped n⁺ region are in equilibrium at one temperature and one activity of the neutral metal. The solutions are dilute, carriers obey Boltzmann statistics, and both regions have the same band edges. Phosphorus is fully ionised and pairs only with the charged metal, which is negligible in the charge and phosphorus balances.

In the intrinsic region, z is the neutral and y the charged metal concentration. The factor f is the charged population of the n⁺ region, pairs included, divided by y. The concentrations of isolated (unpaired) metal, neutral plus charged, are a in the intrinsic region and b in the n⁺ region. The concentration of isolated P⁺ is p, the intrinsic carrier concentration is g, and nus is the electron concentration in the n⁺ region divided by g.
-/

open Real

namespace EnhancementOfASingleAcceptorMetal

/-- The enhancement factor f of the charged metal minus the enhancement factor of the total metal, (z + f·y)/(z + y), equals z·(f − 1)/(z + y). -/
theorem charged_minus_total_metal_enhancement (z y f : ℝ) (hz : 0 < z) (hy : 0 < y) (hf : 0 < f) :
    f - (z + f * y) / (z + y) = z * (f - 1) / (z + y) := by
  field_simp
  ring

/-- The neutral metal concentration, calculated from the isolated metal in the two regions as (nus·a − b)/(nus − 1), has the derivative nus/(nus − 1) with respect to a at fixed b, p and g. -/
theorem deriv_neutral_concentration_wrt_intrinsic_reading (a b p g nus : ℝ) (ha : 0 < a) (hb : 0 < b) (hp : 0 < p) (hg : 0 < g)
    (hne : p / (2 * g) + √(1 + (p / (2 * g)) ^ 2) - 1 ≠ 0) (hne1 : nus - 1 ≠ 0)
    (enus : nus = p / (2 * g) + √(1 + (p / (2 * g)) ^ 2)) :
    deriv (fun a ↦ ((p / (2 * g) + √(1 + (p / (2 * g)) ^ 2)) * a - b) / (p / (2 * g) + √(1 + (p / (2 * g)) ^ 2) - 1)) a = nus / (nus - 1) := by
  subst enus
  have hder : HasDerivAt (fun a ↦ ((p / (2 * g) + √(1 + (p / (2 * g)) ^ 2)) * a - b) / (p / (2 * g) + √(1 + (p / (2 * g)) ^ 2) - 1)) _ a :=
    (((hasDerivAt_id' _).const_mul (p / (2 * g) + √(1 + (p / (2 * g)) ^ 2))).sub_const b).div_const (p / (2 * g) + √(1 + (p / (2 * g)) ^ 2) - 1)
  rw [hder.deriv]
  ring

end EnhancementOfASingleAcceptorMetal
